import Mathlib

/-!
# Total apparent surface charge on a cavity in a dielectric (D-PCM)

A total charge Qs lies inside a smooth empty cavity in a uniform linear dielectric of relative permittivity k; e0 is the vacuum permittivity. The medium is replaced by an apparent charge density σ on the wall, whose normal n points into the dielectric. At a wall point s, sg is σ(s), En is the normal component of the bare solute field, and Ds is (D*σ)(s) = ∮ σ(s′) n(s)·(s′−s)/|s−s′|³ dA′. The normal field is taken to be En − Ds/(4π·e0) ± sg/(2·e0), with + on the dielectric side. Continuity of the normal displacement gives the D-PCM equation 2π(k+1)/(k−1)·sg − Ds = −4π·e0·En. Integrated over the wall, it reads (2π(k+1)/(k−1) + 2π)q = −4π·Qs, with q the total apparent charge. For a sphere, l is the degree of a Legendre polynomial, on which D* has eigenvalue −2π/(2l+1). The theorems check algebraic steps.
-/

open Real

namespace TotalApparentSurfaceChargeOnA

/-- For positive e0, sg, En, Ds and k, with k ≠ 1, k times the normal field on the dielectric side minus the normal field on the cavity side equals (k−1)/(4π·e0) times the D-PCM residual 2π(k+1)/(k−1)·sg − Ds + 4π·e0·En. -/
theorem boundary_mismatch_eq_multiple_of_dpcm_residual (e0 sg En Ds k : ℝ) (he0 : 0 < e0) (hsg : 0 < sg) (hEn : 0 < En) (hDs : 0 < Ds)
    (hk : 0 < k) (hne : k - 1 ≠ 0) :
    k * (En - Ds / (4 * π * e0) + sg / (2 * e0)) - (En - Ds / (4 * π * e0) - sg / (2 * e0)) = (k - 1) / (4 * π * e0) * (2 * π * (k + 1) / (k - 1) * sg - Ds + 4 * π * e0 * En) := by
  field_simp
  ring

/-- For positive Qs and k, with k ≠ 1, the right side −4π·Qs of the integrated D-PCM equation divided by the nonzero coefficient 2π(k+1)/(k−1) + 2π of the total apparent charge equals −(1 − 1/k)·Qs. -/
theorem total_apparent_charge_from_integrated_dpcm (Qs k : ℝ) (hQs : 0 < Qs) (hk : 0 < k) (hne : 2 * π * (k + 1) / (k - 1) + 2 * π ≠ 0)
    (hne1 : k - 1 ≠ 0) :
    (-4) * π * Qs / (2 * π * (k + 1) / (k - 1) + 2 * π) = (-(1 - 1 / k)) * Qs := by
  grind

/-- For positive k ≠ 1 and 2l+1 ≠ 0, the factor (k+1)/(k−1) + 1/(2l+1), which multiplies 2π times the l-th Legendre coefficient of σ in the D-PCM equation for a sphere, equals 2(k(l+1)+l)/((k−1)(2l+1)). -/
theorem sphere_legendre_mode_factor_as_single_fraction (k l : ℝ) (hk : 0 < k) (hne : k - 1 ≠ 0) (hne1 : 2 * l + 1 ≠ 0)
    (hne2 : (k - 1) * (2 * l + 1) ≠ 0) :
    (k + 1) / (k - 1) + 1 / (2 * l + 1) = 2 * (k * (l + 1) + l) / ((k - 1) * (2 * l + 1)) := by
  field_simp
  ring

end TotalApparentSurfaceChargeOnA
